import Mathlib

/-!
# Sensitivity of a channel-cracking measurement to bending radius and film thickness

A thin oxide film on a steel foil is bent, film on the convex side, until a channel crack runs. Film and foil are linearly elastic, firmly bonded and share their elastic constants; the film's toughness and residual stress are independent of its thickness.

Hs is the foil thickness, Rs the neutral-plane radius at cracking, and hh = h/h₀ the film thickness h divided by a reference thickness h₀. Bending adds to the film the strain e = Hs/(2·Rs). In this model, cracking starts on the line e = As·x + B, where x = 1/√hh, the slope As is set by the toughness, and the intercept B by the residual stress. A measured point lies above this line by Hs/(2·Rs) − As/√hh − B. The constant B drops out of derivatives and is omitted. Hs, Rs, hh and As are positive.
-/

open Real

namespace SensitivityOfAChannelCrackingMeasurement

/-- The radius Rs times the derivative of the strain offset Hs/(2·Rs) − As/√hh with respect to Rs equals −Hs/(2·Rs), the negative of the bending strain. -/
theorem strain_offset_sensitivity_to_radius (hh Hs Rs As : ℝ) (hhh : 0 < hh) (hHs : 0 < Hs) (hRs : 0 < Rs) (hAs : 0 < As) :
    Rs * deriv (fun Rs ↦ Hs / (2 * Rs) - As / √hh) Rs = (-Hs) / (2 * Rs) := by
  have hder : HasDerivAt (fun Rs ↦ Hs / (2 * Rs) - As / √hh) _ Rs :=
    ((hasDerivAt_const _ Hs).fun_div ((hasDerivAt_id' _).const_mul 2) (by positivity)).sub_const (As / √hh)
  rw [hder.deriv]
  field_simp
  ring

/-- The relative film thickness hh times the derivative of the strain offset Hs/(2·Rs) − As/√hh with respect to hh equals As/(2·√hh), that is, As·x/2. -/
theorem strain_offset_sensitivity_to_film_thickness (hh Hs Rs As : ℝ) (hhh : 0 < hh) (hHs : 0 < Hs) (hRs : 0 < Rs) (hAs : 0 < As) :
    hh * deriv (fun hh ↦ Hs / (2 * Rs) - As / √hh) hh = As / (2 * √hh) := by
  have hder : HasDerivAt (fun hh ↦ Hs / (2 * Rs) - As / √hh) _ hh :=
    ((hasDerivAt_const _ As).fun_div ((hasDerivAt_id' _).sqrt (by positivity)) (by positivity)).const_sub (Hs / (2 * Rs))
  rw [hder.deriv]
  field_simp
  rw [Real.sq_sqrt (by positivity)]
  ring

end SensitivityOfAChannelCrackingMeasurement
